import Mathlib

/-!
# Mean terrace width of stepped fcc (111) surfaces

A rigid, bulk-terminated fcc crystal is cut slightly off (111), which leaves (111) terraces separated by steps one layer high. The surface normal is written as (hkl) = l(111) + p(110) + q(100), with p = k − l and q = h − k. The mean terrace width L is measured along the terrace, perpendicular to the mean step direction. In units of the spacing w of close-packed rows, the geometry gives L/w = 2(3l + 2p + q) / (3√(p² + pq + q²)). The theorems evaluate this formula with p or q factored out of the root, so that the ratio q/p or p/q appears as the number 0 or 1. The angle between the terrace and the mean surface is t, and L = d cos t / sin t, where d is the spacing of (111) layers.
-/

open Real

namespace MeanTerraceWidthOfSteppedFcc

/-- For q = 0, where the surface normal has no (100) component, the width formula gives L/w = 2l/p + 4/3. -/
theorem mean_terrace_width_without_100_component (l p : ℝ) (hl : 0 < l) (hp : 0 < p) (hne : 3 * p * √(1 + 0 + 0 ^ 2) ≠ 0) :
    2 * (3 * l + 2 * p + 0 * p) / (3 * p * √(1 + 0 + 0 ^ 2)) = 2 * l / p + 4 / 3 := by
  field_simp
  ring

/-- For p = 0, where the surface normal has no (110) component, the width formula gives L/w = 2l/q + 2/3. -/
theorem mean_terrace_width_without_110_component (l q : ℝ) (hl : 0 < l) (hq : 0 < q) (hne : 3 * q * √(1 + 0 + 0 ^ 2) ≠ 0) :
    2 * (3 * l + q + 2 * 0 * q) / (3 * q * √(1 + 0 + 0 ^ 2)) = 2 * l / q + 2 / 3 := by
  field_simp
  ring

/-- For q = p, where the (110) and (100) components have equal coefficients, the width formula gives L/w = 2(l + p)/(√3 p). -/
theorem mean_terrace_width_at_equal_components (l p : ℝ) (hl : 0 < l) (hp : 0 < p) :
    2 * (3 * l + 2 * p + 1 * p) / (3 * p * √(1 + 1 + 1 ^ 2)) = 2 * (l + p) / (√3 * p) := by
  ring

/-- The derivative of cot t, which is L/d, with respect to the angle t is −(1 + cot² t), for positive t with sin t ≠ 0. -/
theorem deriv_cot_terrace_angle (t : ℝ) (ht : 0 < t) (hne : sin t ≠ 0) :
    deriv (fun t ↦ cos t / sin t) t = -(1 + (cos t / sin t) ^ 2) := by
  have hder : HasDerivAt (fun t ↦ cos t / sin t) _ t :=
    (hasDerivAt_id' _).cos.fun_div (hasDerivAt_id' _).sin hne
  rw [hder.deriv]
  field_simp
  ring

end MeanTerraceWidthOfSteppedFcc
